import Mathlib

/-!
# Nearest-neighbour p–d bands of a cubic perovskite

Independent electrons in a cubic perovskite ABO₃ (lattice constant a, wavevector k) occupy orthonormal metal d and oxygen p orbitals, with nearest-neighbour two-centre hopping integrals Va (pdπ) and Vb (pdσ). X, Y, Z are Cartesian coordinates; uu, vv are the e_g angular forms. Sx = sin(k_x·a/2), likewise Sy, Sz; Ps = Sx²+Sy²+Sz² and Qs = Sx²Sy²+Sy²Sz²+Sz²Sx².

A Hamiltonian block with d level Ed, p level Eo and coupling matrix T has an antibonding energy Eplus for each eigenvalue w of TT†. The σ block's eigenvalues of TT† are W± = 2Vb²[Ps ± √(Ps²−3Qs)].

For the xy π bands, η = 2−cos(k_x·a)−cos(k_y·a), ev = 2−η and sv = cos(k_x·a)−ev/2. In the derivative of η, w instead denotes the band energy: η = (w−Ed)(w−Eo)/(2Va²), with Ed the t_2g level and Eo the level of the p orbitals across the bond.
-/

open Real

namespace NearestNeighbourPDBandsOf

/-- For positive Ed, Eo and w, the derivative of the antibonding energy Eplus = (Ed + Eo)/2 + √((Ed − Eo)²/4 + w) with respect to the d level Ed is (Eplus − Eo)/(2·Eplus − Ed − Eo), the denominator being assumed nonzero. This ratio is the expression for the d weight of the state. -/
theorem antibonding_energy_deriv_wrt_d_level (Ed Eo w Eplus : ℝ) (hEd : 0 < Ed) (hEo : 0 < Eo) (hw : 0 < w)
    (hne : 2 * Eplus - Ed - Eo ≠ 0)
    (eEplus : Eplus = (Ed + Eo) / 2 + √((Ed - Eo) ^ 2 / 4 + w)) :
    deriv (fun Ed ↦ (Ed + Eo) / 2 + √((Ed - Eo) ^ 2 / 4 + w)) Ed = (Eplus - Eo) / (2 * Eplus - Ed - Eo) := by
  subst eEplus
  have hder : HasDerivAt (fun Ed ↦ (Ed + Eo) / 2 + √((Ed - Eo) ^ 2 / 4 + w)) _ Ed :=
    (((hasDerivAt_id' _).add_const Eo).div_const 2).fun_add ((((((hasDerivAt_id' _).sub_const Eo).fun_pow 2).div_const 4).add_const w).sqrt (by positivity))
  rw [hder.deriv]
  grind

/-- The combination −uu/2 + (√3/2)vv of the two e_g forms equals (2X² − Y² − Z²)/2, the d orbital of σ type for a bond along x. -/
theorem eg_orbital_along_x_in_uv_basis (X Y Z uu vv : ℝ) (euu : uu = (2 * Z ^ 2 - X ^ 2 - Y ^ 2) / 2)
    (evv : vv = √3 * (X ^ 2 - Y ^ 2) / 2) :
    (-uu) / 2 + √3 * vv / 2 = (2 * X ^ 2 - Y ^ 2 - Z ^ 2) / 2 := by
  subst evv euu
  field_simp
  rw [Real.sq_sqrt (by positivity)]
  ring

/-- The combination −uu/2 − (√3/2)vv of the two e_g forms equals (2Y² − X² − Z²)/2, the d orbital of σ type for a bond along y. -/
theorem eg_orbital_along_y_in_uv_basis (X Y Z uu vv : ℝ) (euu : uu = (2 * Z ^ 2 - X ^ 2 - Y ^ 2) / 2)
    (evv : vv = √3 * (X ^ 2 - Y ^ 2) / 2) :
    (-uu) / 2 - √3 * vv / 2 = (2 * Y ^ 2 - X ^ 2 - Z ^ 2) / 2 := by
  subst evv euu
  field_simp
  rw [Real.sq_sqrt (by positivity)]
  ring

/-- For positive Sx, Sy, Sz, the radicand Ps² − 3Qs in W± equals half the sum of the squared pairwise differences of Sx², Sy² and Sz². -/
theorem sigma_radicand_eq_half_sum_of_squares (Sx Sy Sz Ps Qs : ℝ) (hSx : 0 < Sx) (hSy : 0 < Sy) (hSz : 0 < Sz)
    (ePs : Ps = Sx ^ 2 + Sy ^ 2 + Sz ^ 2)
    (eQs : Qs = Sx ^ 2 * Sy ^ 2 + Sy ^ 2 * Sz ^ 2 + Sz ^ 2 * Sx ^ 2) :
    Ps ^ 2 - 3 * Qs = ((Sx ^ 2 - Sy ^ 2) ^ 2 + (Sy ^ 2 - Sz ^ 2) ^ 2 + (Sz ^ 2 - Sx ^ 2) ^ 2) / 2 := by
  subst eQs ePs
  ring

/-- For positive Va, Ed, Eo and band energy w, the derivative of η = (w − Ed)(w − Eo)/(2Va²) with respect to w is (w − (Ed + Eo)/2)/Va². -/
theorem pi_band_eta_deriv_wrt_energy (Va Ed Eo w : ℝ) (hVa : 0 < Va) (hEd : 0 < Ed) (hEo : 0 < Eo) (hw : 0 < w) :
    deriv (fun w ↦ (w - Ed) * (w - Eo) / (2 * Va ^ 2)) w = (w - (Ed + Eo) / 2) / Va ^ 2 := by
  have hder : HasDerivAt (fun w ↦ (w - Ed) * (w - Eo) / (2 * Va ^ 2)) _ w :=
    (((hasDerivAt_id' _).sub_const Ed).fun_mul ((hasDerivAt_id' _).sub_const Eo)).div_const (2 * Va ^ 2)
  rw [hder.deriv]
  ring

/-- The radicand (1 − cos²(k_x·a))(1 − cos²(k_y·a)) of the π density-of-states integral, with the two cosines written as ev/2 + sv and ev/2 − sv, equals ((1 − ev/2)² − sv²)((1 + ev/2)² − sv²). -/
theorem pi_density_of_states_radicand_factorization (ev sv : ℝ) :
    (1 - (ev / 2 + sv) ^ 2) * (1 - (ev / 2 - sv) ^ 2) = ((1 - ev / 2) ^ 2 - sv ^ 2) * ((1 + ev / 2) ^ 2 - sv ^ 2) := by
  ring

end NearestNeighbourPDBandsOf
